import Mathlib

/-!
# Bulk and flux transport coefficients of a reacting electron swarm

An electron swarm drifts through a model gas in a uniform field E, in the hydrodynamic regime of the two-term Boltzmann equation. The force on an electron is Fo = eE. At energy ε, an electron has diffusion coefficient ka·ε, loses energy at rate nu·ε and ionizes at frequency bs·ε. Momentum-transfer and attachment frequencies are constant.

For a density proportional to exp(−pz), with z along the force, the distribution is proportional to exp(−ε/θ), where θ = t0+t1·p+t2·p²+…. The hypotheses take t0, t1, t2 from the stable root of ka·(Fo+pθ)²−nu·θ+bs·θ² = 0 and express bs through sr = √(nu²−4·ka·Fo²·bs)/nu. The quantities ka, Fo, nu, sr are positive.

The flux drift velocity is W_F = (3/2)·ka·Fo, and the flux longitudinal diffusion coefficient is D_F = (3/2)·ka·t0. Their bulk counterparts are W_F+S₁ and D_F+S₂, where S₁ and S₂ are the coefficients of p and p² in the net production rate per electron.
-/

open Real

namespace BulkAndFluxTransportCoefficientsOf

/-- The ionization frequency bs·t0 at the energy parameter t0 of the uniform swarm equals nu·(1 − sr)/2. -/
theorem ionization_frequency_at_energy_t0 (ka Fo nu sr bs t0 : ℝ) (hka : 0 < ka) (hFo : 0 < Fo) (hnu : 0 < nu) (hsr : 0 < sr)
    (ebs : bs = nu ^ 2 * (1 - sr ^ 2) / (4 * ka * Fo ^ 2))
    (et0 : t0 = 2 * ka * Fo ^ 2 / (nu + sr * nu)) :
    bs * t0 = nu * (1 - sr) / 2 := by
  subst et0 ebs
  field_simp
  ring

/-- The field heating term ka·Fo² equals nu·t0·(1 + sr)/2, where t0 is the energy parameter of the uniform swarm. -/
theorem field_heating_term_in_terms_of_t0 (ka Fo nu sr t0 : ℝ) (hka : 0 < ka) (hFo : 0 < Fo) (hnu : 0 < nu) (hsr : 0 < sr)
    (et0 : t0 = 2 * ka * Fo ^ 2 / (nu + sr * nu)) :
    ka * Fo ^ 2 = nu * t0 * (1 + sr) / 2 := by
  subst et0
  field_simp

/-- The coefficient t2 of p² in the energy parameter θ equals ka·t0²·(1 + 2·sr + 2·sr²)/(nu·sr³). -/
theorem second_order_energy_coefficient_closed_form (ka Fo nu sr t0 bs t1 t2 : ℝ) (hka : 0 < ka) (hFo : 0 < Fo) (hnu : 0 < nu) (hsr : 0 < sr)
    (et0 : t0 = 2 * ka * Fo ^ 2 / (nu + sr * nu))
    (ebs : bs = nu ^ 2 * (1 - sr ^ 2) / (4 * ka * Fo ^ 2))
    (et1 : t1 = 2 * ka * Fo * t0 / (sr * nu))
    (et2 : t2 = (ka * t0 ^ 2 + 2 * ka * Fo * t1 + bs * t1 ^ 2) / (sr * nu)) :
    t2 = ka * t0 ^ 2 * (1 + 2 * sr + 2 * sr ^ 2) / (nu * sr ^ 3) := by
  subst et2 et1 ebs et0
  field_simp
  ring

/-- The first-order source coefficient S₁ = (3/2)·bs·t1 equals (1 − sr)/sr times the flux drift velocity W_F = (3/2)·ka·Fo. -/
theorem first_source_coefficient_in_terms_of_flux_drift_velocity (ka Fo nu sr bs t0 t1 : ℝ) (hka : 0 < ka) (hFo : 0 < Fo) (hnu : 0 < nu) (hsr : 0 < sr)
    (ebs : bs = nu ^ 2 * (1 - sr ^ 2) / (4 * ka * Fo ^ 2))
    (et0 : t0 = 2 * ka * Fo ^ 2 / (nu + sr * nu)) (et1 : t1 = 2 * ka * Fo * t0 / (sr * nu)) :
    3 / 2 * bs * t1 = (1 - sr) / sr * (3 / 2 * ka * Fo) := by
  subst et1 et0 ebs
  field_simp
  ring

/-- The second-order source coefficient S₂ = (3/2)·bs·t2 equals (1 + sr − 2·sr³)/(2·sr³) times the flux longitudinal diffusion coefficient D_F = (3/2)·ka·t0. -/
theorem second_source_coefficient_in_terms_of_flux_diffusion (ka Fo nu sr bs t0 t1 t2 : ℝ) (hka : 0 < ka) (hFo : 0 < Fo) (hnu : 0 < nu) (hsr : 0 < sr)
    (ebs : bs = nu ^ 2 * (1 - sr ^ 2) / (4 * ka * Fo ^ 2))
    (et0 : t0 = 2 * ka * Fo ^ 2 / (nu + sr * nu)) (et1 : t1 = 2 * ka * Fo * t0 / (sr * nu))
    (et2 : t2 = (ka * t0 ^ 2 + 2 * ka * Fo * t1 + bs * t1 ^ 2) / (sr * nu)) :
    3 / 2 * bs * t2 = (1 + sr - 2 * sr ^ 3) / (2 * sr ^ 3) * (3 / 2 * ka * t0) := by
  subst et2 et1 et0 ebs
  field_simp
  ring

end BulkAndFluxTransportCoefficientsOf
